import Mathlib

/-!
# Curvature of a bonded bilayer strip

Two bonded, linearly elastic layers with different stress-free strains form a strip that bends without external load. The layers do not slip, plane cross-sections stay plane, stress acts only along the strip, and strains are small. Layer 1 lies on top of layer 2, and the curvature κ is positive when the upper face is convex. With total thickness h = h₁ + h₂ and mismatch strain Δe = e₁ − e₂ (stress-free strain of layer 1 minus that of layer 2), the curvature is κ = 6 Δe (1 + r)² / (h · br).

Here r = h₁/h₂ is the thickness ratio, g = E₁/E₂ is the ratio of Young's moduli, and br is the bracket 3(1 + r)² + (1 + rg)(r² + 1/(rg)). The symbol rat stands for the fraction (1 + r)/(1 + 4rg + 6r²g + 4r³g + r⁴g²).
-/

open Real

namespace CurvatureOfABondedBilayerStrip

/-- The bracket in the denominator of the curvature formula equals 4(1 + r)² plus the square (r²g − 1)² divided by the product of the thickness and modulus ratios. -/
theorem curvature_bracket_eq_four_mul_sq_add_square_term (r g br : ℝ) (hr : 0 < r) (hg : 0 < g)
    (ebr : br = 3 * (1 + r) ^ 2 + (1 + r * g) * (r ^ 2 + 1 / (r * g))) :
    br = 4 * (1 + r) ^ 2 + (r ^ 2 * g - 1) ^ 2 / (r * g) := by
  subst ebr
  field_simp
  ring

/-- The curvature in units of Δe/h₂, which is 6(1 + r)/br, equals the Stoney thin-film value 6rg multiplied by the fraction rat. -/
theorem scaled_curvature_eq_stoney_value_mul_rat (r g br rat : ℝ) (hr : 0 < r) (hg : 0 < g)
    (ebr : br = 3 * (1 + r) ^ 2 + (1 + r * g) * (r ^ 2 + 1 / (r * g)))
    (erat : rat = (1 + r) / (1 + 4 * r * g + 6 * r ^ 2 * g + 4 * r ^ 3 * g + r ^ 4 * g ^ 2)) :
    6 * (1 + r) / br = 6 * r * g * rat := by
  subst erat ebr
  field_simp
  ring

end CurvatureOfABondedBilayerStrip
